import Mathlib

/-!
# Surface exponents of the n-component φ⁴ model to first order in ε

An n-component field S fills the half-space z>0 in 4−eps dimensions, with energy density (∇S)²/2 + rS²/2 + u(S²)²/24 and wall term cs·S²/2. Renormalisation-group scaling is assumed, and exponents are taken to first order in eps. Here z is the height, zp the source height, p the wave number along the wall, ell the short-distance cutoff length, and g = u·ell^eps/(16π²). The free propagator is G₀ = [exp(−p|z−zp|) + R·exp(−p(z+zp))]/(2p), with R = (p−cs)/(p+cs). The distance t of r from criticality has scaling exponent 2−lam, where lam is (n+2)g/3 at the fixed point. At criticality and p=0 the height dependence ψ obeys ψ″ = Uψ, with U the wall's one-loop potential, set to zero below ell. The order parameter near the wall grows as |t|^β₁. The ordinary and special transitions continue the Dirichlet and Neumann boundary conditions, respectively.
-/

open Real

namespace SurfaceExponentsOfTheNComponent

/-- At the wall, z = 0, the free propagator G₀ equals exp(−p·zp)/(p + cs). -/
theorem free_propagator_at_wall (p cs zp : ℝ) (hp : 0 < p) (hcs : 0 < cs) (hzp : 0 < zp) :
    (exp ((-p) * (zp - 0)) + (p - cs) / (p + cs) * exp ((-p) * (0 + zp))) / (2 * p) = exp ((-p) * zp) / (p + cs) := by
  field_simp
  ring

/-- The z-derivative of the branch z < zp of G₀ equals cs·exp(−p·zp)/(p + cs) at z = 0. This is cs times the value of G₀ at the wall. -/
theorem free_propagator_slope_at_wall (p cs zp : ℝ) (hp : 0 < p) (hcs : 0 < cs) (hzp : 0 < zp) :
    deriv (fun z ↦ (exp ((-p) * (zp - z)) + (p - cs) / (p + cs) * exp ((-p) * (z + zp))) / (2 * p)) 0 = cs * exp ((-p) * zp) / (p + cs) := by
  have hder : HasDerivAt (fun z ↦ (exp ((-p) * (zp - z)) + (p - cs) / (p + cs) * exp ((-p) * (z + zp))) / (2 * p)) _ 0 :=
    ((((hasDerivAt_id' _).const_sub zp).const_mul (-p)).exp.fun_add ((((hasDerivAt_id' _).add_const zp).const_mul (-p)).exp.const_mul ((p - cs) / (p + cs)))).div_const (2 * p)
  rw [hder.deriv]
  field_simp
  ring

/-- The one-loop term subtracted in the flow of g, built from the vertex factor (n + 8)u²/36 and the shell integral 1/(8π²) with u = 16π²g, simplifies to (n + 8)g²/3. -/
theorem one_loop_term_of_coupling_flow (g n : ℝ) (hg : 0 < g) (hn : 0 < n) :
    24 * (1 / 4) * (n + 8) * (16 * π ^ 2 * g) ^ 2 / 36 / (8 * π ^ 2) / (16 * π ^ 2) = (n + 8) * g ^ 2 / 3 := by
  field_simp
  ring

/-- The one-loop term subtracted from the scaling exponent of t, built from the vertex factor (n + 2)u/6 and the shell integral 1/(8π²) with u = 16π²g, simplifies to (n + 2)g/3. -/
theorem one_loop_term_of_temperature_flow (g n : ℝ) (hg : 0 < g) (hn : 0 < n) :
    2 * (1 / 4) * 2 * (n + 2) * (16 * π ^ 2 * g) / 6 / (8 * π ^ 2) = (n + 2) * g / 3 := by
  field_simp
  ring

/-- The relative rate of flow of the coupling, eps − (n + 8)g/3, vanishes at g = 3·eps/(n + 8). -/
theorem coupling_flow_vanishes_at_fixed_point (n eps : ℝ) (hn : 0 < n) (heps : 0 < eps) :
    eps - (n + 8) * (3 * eps / (n + 8)) / 3 = 0 := by
  field_simp
  ring

/-- At the fixed point g = 3·eps/(n + 8), the quantity lam = (n + 2)g/3 equals (n + 2)·eps/(n + 8). -/
theorem lambda_at_fixed_point (n eps : ℝ) (hn : 0 < n) (heps : 0 < eps) :
    (n + 2) * (3 * eps / (n + 8)) / 3 = (n + 2) * eps / (n + 8) := by
  ring

/-- For cs = −(lam/2)/(ell·(1 + lam/2)), the inner solution ψ = 1 + cs·z has logarithmic derivative ψ′/ψ = −lam/(2·ell) at z = ell. This is the value for the power z^(−lam/2) of the special transition. -/
theorem special_wall_coupling_matches_log_derivative (ell lam : ℝ) (hell : 0 < ell) (hlam : 0 < lam)
    (hne : 1 + (-lam) / 2 / (ell * (1 + lam / 2)) * ell ≠ 0) :
    (-lam) / 2 / (ell * (1 + lam / 2)) / (1 + (-lam) / 2 / (ell * (1 + lam / 2)) * ell) = (-lam) / (2 * ell) := by
  field_simp
  ring

/-- The product of the small-cs potential U/lam = (1 − 4·cs·z)/(2z²) and the zeroth-order solution 1 + cs·z has derivative −3/(2z) with respect to cs at cs = 0. -/
theorem source_term_linear_in_wall_coupling (z : ℝ) (hz : 0 < z) :
    deriv (fun cs ↦ (1 - 4 * cs * z) / (2 * z ^ 2) * (1 + cs * z)) 0 = (-3) / (2 * z) := by
  have hder : HasDerivAt (fun cs ↦ (1 - 4 * cs * z) / (2 * z ^ 2) * (1 + cs * z)) _ 0 :=
    (((((hasDerivAt_id' _).const_mul 4).mul_const z).const_sub 1).div_const (2 * z ^ 2)).fun_mul (((hasDerivAt_id' _).mul_const z).const_add 1)
  rw [hder.deriv]
  field_simp
  ring

/-- The correction ψ₁ = (z − ell)/(2·ell) − L/2 − (3·cs/2)(z·L − z + ell) in ψ = 1 + cs·z + lam·ψ₁, with L = ln(z/ell), vanishes at z = ell. -/
theorem first_order_correction_vanishes_at_cutoff (cs ell : ℝ) (hcs : 0 < cs) (hell : 0 < ell) :
    (ell - ell) / (2 * ell) - log (ell / ell) / 2 - 3 * cs / 2 * (ell * log (ell / ell) - ell + ell) = 0 := by
  norm_num

/-- The correlation-length exponent ν = 1/(2 − lam), with lam = (n + 2)·eps/(n + 8), has derivative (n + 2)/(4(n + 8)) with respect to eps at eps = 0. -/
theorem correlation_length_exponent_slope_in_eps (n : ℝ) (hn : 0 < n) (hne : 2 - (n + 2) * 0 / (n + 8) ≠ 0) :
    deriv (fun eps ↦ 1 / (2 - (n + 2) * eps / (n + 8))) 0 = (n + 2) / (4 * (n + 8)) := by
  have hder : HasDerivAt (fun eps ↦ 1 / (2 - (n + 2) * eps / (n + 8))) _ 0 :=
    (hasDerivAt_const _ 1).fun_div ((((hasDerivAt_id' _).const_mul (n + 2)).div_const (n + 8)).const_sub 2) (by positivity)
  rw [hder.deriv]
  field_simp
  ring

/-- The expression β₁ = (4 − eps − lam)/(2(2 − lam)) for the ordinary transition, with lam = (n + 2)·eps/(n + 8), has derivative −3/(2(n + 8)) with respect to eps at eps = 0. -/
theorem ordinary_beta_one_slope_in_eps (n : ℝ) (hn : 0 < n) (hne : 2 * (2 - (n + 2) * 0 / (n + 8)) ≠ 0) :
    deriv (fun eps ↦ (4 - eps - (n + 2) * eps / (n + 8)) / (2 * (2 - (n + 2) * eps / (n + 8)))) 0 = (-3) / (2 * (n + 8)) := by
  have hder : HasDerivAt (fun eps ↦ (4 - eps - (n + 2) * eps / (n + 8)) / (2 * (2 - (n + 2) * eps / (n + 8)))) _ 0 :=
    (((hasDerivAt_id' _).const_sub 4).fun_sub (((hasDerivAt_id' _).const_mul (n + 2)).div_const (n + 8))).fun_div (((((hasDerivAt_id' _).const_mul (n + 2)).div_const (n + 8)).const_sub 2).const_mul 2) (by positivity)
  rw [hder.deriv]
  field_simp
  ring

/-- The expression β₁ = (2 − eps − lam)/(2(2 − lam)) for the special transition, with lam = (n + 2)·eps/(n + 8), has derivative −1/4 with respect to eps at eps = 0, independent of n. -/
theorem special_beta_one_slope_in_eps (n : ℝ) (hn : 0 < n) (hne : 2 * (2 - (n + 2) * 0 / (n + 8)) ≠ 0) :
    deriv (fun eps ↦ (2 - eps - (n + 2) * eps / (n + 8)) / (2 * (2 - (n + 2) * eps / (n + 8)))) 0 = (-1) / 4 := by
  have hder : HasDerivAt (fun eps ↦ (2 - eps - (n + 2) * eps / (n + 8)) / (2 * (2 - (n + 2) * eps / (n + 8)))) _ 0 :=
    (((hasDerivAt_id' _).const_sub 2).fun_sub (((hasDerivAt_id' _).const_mul (n + 2)).div_const (n + 8))).fun_div (((((hasDerivAt_id' _).const_mul (n + 2)).div_const (n + 8)).const_sub 2).const_mul 2) (by positivity)
  rw [hder.deriv]
  ring

end SurfaceExponentsOfTheNComponent
